import Mathlib

/-!
# Diffraction orders of an obliquely lit grating at the pitch for symmetric two-beam imaging

A grating is lit by a single oblique, monochromatic plane wave travelling in the plane perpendicular to its lines, and is imaged by linear, shift-invariant projection optics. All lengths and angles refer to the image side. A wave at angle θ to the optical axis has the signed pupil sine n·sin θ, where n is the refractive index of the image space.

In the theorems, sa is the pupil sine of the undiffracted order (order 0), La is the vacuum wavelength, and pa is the image-side pitch of the grating. The grating's periodicity gives order m the pupil sine sa − m·La/pa; this relation is taken as given. A two-beam image forms when the pupil passes only orders 0 and 1. The theorems assume sa > 0, La > 0 and the pitch pa = La/(2·sa), and locate orders 1, −1 and 2.
-/

open Real

namespace DiffractionOrdersOfAnObliquelyLit

/-- At the pitch pa = La/(2·sa), order 1 has pupil sine sa − La/pa = −sa, so orders 0 and 1 are symmetric about the optical axis. -/
theorem first_order_symmetric_to_undiffracted_order (sa La pa : ℝ) (hsa : 0 < sa) (hLa : 0 < La) (epa : pa = La / (2 * sa)) :
    sa - La / pa = -sa := by
  subst epa
  field_simp
  ring

/-- At the pitch pa = La/(2·sa), order −1 has pupil sine sa + La/pa = 3·sa. -/
theorem order_minus_one_at_three_times_undiffracted_sine (sa La pa : ℝ) (hsa : 0 < sa) (hLa : 0 < La) (epa : pa = La / (2 * sa)) :
    sa + La / pa = 3 * sa := by
  subst epa
  field_simp
  ring

/-- At the pitch pa = La/(2·sa), order 2 has pupil sine sa − 2·La/pa = −3·sa. -/
theorem order_two_at_minus_three_times_undiffracted_sine (sa La pa : ℝ) (hsa : 0 < sa) (hLa : 0 < La) (epa : pa = La / (2 * sa)) :
    sa - 2 * La / pa = (-3) * sa := by
  subst epa
  field_simp
  ring

end DiffractionOrdersOfAnObliquelyLit
